import Mathlib

/-!
# Scaling of the total time for cyclic silicon etching at constant depth per cycle

A slot of constant width wy is etched into silicon to depth hh, gaining depth py per cycle. Each cycle deposits polymer for time ty at a depth-independent rate D, clears it at rate S₀/(1 + z/(wy·ay)), then etches silicon at rate ey/(1 + z/(wy·cy)). Here z is the floor depth at the cycle's start, S₀ and ey are the rates at the surface, and ay and cy are the aspect ratios z/wy at which the respective rates have halved. Gas switching takes no time.

With ry = D/S₀, the clearing and silicon-etching times per cycle are uy = ry·ty and vy = py/ey at the surface, and Uy and Vy at depth hh/2. The theorems take as a premise the total time for many cycles (py ≪ hh), Ty = (hh/py)(ty + Uy + Vy).
-/

open Real

namespace ScalingOfTheTotalTimeFor

/-- Tripling both the final depth and the slot width, with all other process parameters fixed, triples the many-cycle total time. -/
theorem tripling_depth_and_width_triples_total_time (hh py wy ty ry ey ay cy uy Uy vy Vy Ty : ℝ) (hhh : 0 < hh) (hpy : 0 < py) (hwy : 0 < wy)
    (hty : 0 < ty) (hry : 0 < ry) (hey : 0 < ey) (hay : 0 < ay) (hcy : 0 < cy)
    (euy : uy = ry * ty) (eUy : Uy = uy * (1 + hh / (2 * wy * ay))) (evy : vy = py / ey)
    (eVy : Vy = vy * (1 + hh / (2 * wy * cy))) (eTy : Ty = hh / py * (ty + Uy + Vy)) :
    3 * hh / py * (ty + ry * ty * (1 + 3 * hh / (2 * (3 * wy) * ay)) + py / ey * (1 + 3 * hh / (2 * (3 * wy) * cy))) = 3 * Ty := by
  subst eTy eVy evy eUy euy
  ring

/-- Doubling both the depth gained per cycle and the deposition time, with all other process parameters fixed, leaves the many-cycle total time unchanged. -/
theorem doubling_depth_per_cycle_and_deposition_time_preserves_total_time (hh py wy ty ry ey ay cy uy Uy vy Vy Ty : ℝ) (hhh : 0 < hh) (hpy : 0 < py) (hwy : 0 < wy)
    (hty : 0 < ty) (hry : 0 < ry) (hey : 0 < ey) (hay : 0 < ay) (hcy : 0 < cy)
    (euy : uy = ry * ty) (eUy : Uy = uy * (1 + hh / (2 * wy * ay))) (evy : vy = py / ey)
    (eVy : Vy = vy * (1 + hh / (2 * wy * cy))) (eTy : Ty = hh / py * (ty + Uy + Vy)) :
    hh / (2 * py) * (2 * ty + ry * (2 * ty) * (1 + hh / (2 * wy * ay)) + 2 * py / ey * (1 + hh / (2 * wy * cy))) = Ty := by
  subst eTy eVy evy eUy euy
  ring

end ScalingOfTheTotalTimeFor
